import Mathlib

/-!
# Flux attachment and boson correlations in the Zhang–Hansson–Kivelson theory

Planar electrons of charge −el and band mass Ms, at filling 1/mo (mo odd), are treated as bosons, each carrying mo flux quanta hp/el opposed to the magnetic field. Here hb is ħ and hp = 2π·hb. Fluctuations n of the density about its mean rho, and of the phase θ, are kept to second order (Gaussian theory).

In the first theorem, dens = rho + ep·cos(q·x) is a density wave of amplitude ep and wavenumber q along the coordinate x. In the second, Vq is the interaction's Fourier transform at wavenumber q, wcs = mo·hp·rho/Ms the cyclotron frequency at this filling, wq2 the squared mode frequency, and Sq = hb·q²/(2·Ms·√wq2) the structure factor; these expressions are premises. The boson field is proportional to exp χ, with χ = n/(2·rho) + iθ. All parameters, and x, are assumed positive.
-/

open Real

namespace FluxAttachmentAndBosonCorrelationsIn

/-- For the density wave dens = rho + ep·cos(q·x), the transverse gauge field δa_y = −(mo·hp/el)·ep·sin(q·x)/q has an x-derivative, which is its curl, equal to −(mo·hp/el)·(dens − rho). -/
theorem density_wave_gauge_field_satisfies_flux_constraint (x q ep hb el rho mo dens hp : ℝ) (hx : 0 < x) (hq : 0 < q) (hep : 0 < ep) (hhb : 0 < hb)
    (hel : 0 < el) (hrho : 0 < rho) (hmo : 0 < mo) (edens : dens = rho + ep * cos (q * x))
    (ehp : hp = 2 * π * hb) :
    deriv (fun x ↦ (-(mo * (2 * π * hb) / el)) * ep * sin (q * x) / q) x = (-(mo * hp / el)) * (dens - rho) := by
  subst ehp edens
  have hder : HasDerivAt (fun x ↦ (-(mo * (2 * π * hb) / el)) * ep * sin (q * x) / q) _ x :=
    (((hasDerivAt_id' _).const_mul q).sin.const_mul ((-(mo * (2 * π * hb) / el)) * ep)).div_const q
  rw [hder.deriv]
  field_simp
  ring

/-- The density term Sq/(4·rho), the phase term 1/(4·rho·Sq) and the commutator term −1/(2·rho), which make up the Fourier transform of ⟨χ†(r)χ(0)⟩, add up to (1 − Sq)²/(4·rho·Sq). -/
theorem boson_correlation_kernel_eq_square_form (q hb Ms rho mo Vq hp wcs wq2 Sq : ℝ) (hq : 0 < q) (hhb : 0 < hb) (hMs : 0 < Ms)
    (hrho : 0 < rho) (hmo : 0 < mo) (hVq : 0 < Vq) (ehp : hp = 2 * π * hb)
    (ewcs : wcs = mo * hp * rho / Ms)
    (ewq2 : wq2 = wcs ^ 2 + rho * q ^ 2 * Vq / Ms + (hb * q ^ 2 / (2 * Ms)) ^ 2)
    (eSq : Sq = hb * q ^ 2 / (2 * Ms * √wq2)) :
    Sq / (4 * rho) + 1 / (4 * rho * Sq) - 1 / (2 * rho) = (1 - Sq) ^ 2 / (4 * rho * Sq) := by
  subst eSq ewq2 ewcs ehp
  field_simp
  ring

end FluxAttachmentAndBosonCorrelationsIn
